import Mathlib

/-!
# Surface Green function of a chain and a dispersion identity for a Bi₂Se₃ (111) lattice model

In a semi-infinite chain with zero site energy and hopping −t, a mode changes by the factor la per site (here real and positive) and has energy E = −t(la + 1/la). For the decaying mode, the end-site Green function is g = 1/(E + t·la).

A four-band model of the Bi₂Se₃ (111) surface has triangular layers with bonds a₁ = a(1,0) and a₂,₃ = a(−1/2,±√3/2). Its mass term depends on the in-plane wave vector k through f = (4/3)Σⱼ[1−cos(k·aⱼ)]. Its surface-state energies are proportional to ±|s|, where s = (2/3)Σⱼ(aⱼ/a)sin(k·aⱼ). For k along a₁, y = ka is the wave number times the lattice constant, and s has only the component sₓ along a₁.
-/

open Real

namespace SurfaceGreenFunctionOfAChain

/-- For la > 0 and t > 0, with E = −t(la + 1/la) and E + t·la ≠ 0, the expression 1/(E + t·la) for the chain's end-site Green function equals −la/t. -/
theorem chain_green_function_eq_neg_mode_factor_div_hopping (la t : ℝ) (hla : 0 < la) (ht : 0 < t) (hne : (-t) * (la + 1 / la) + t * la ≠ 0) :
    1 / ((-t) * (la + 1 / la) + t * la) = (-la) / t := by
  field_simp
  ring

/-- For k along a₁ and y = ka > 0, the derivative of f = (4/3)[(1 − cos y) + 2(1 − cos(y/2))] with respect to y equals 2sₓ, where sₓ = (2/3)[sin y + sin(y/2)]. -/
theorem deriv_mass_function_eq_twice_s_along_bond (y : ℝ) (hy : 0 < y) :
    deriv (fun y ↦ 4 / 3 * (1 - cos y + 2 * (1 - cos (y / 2)))) y = 2 * (2 / 3 * (sin y + sin (y / 2))) := by
  have hder : HasDerivAt (fun y ↦ 4 / 3 * (1 - cos y + 2 * (1 - cos (y / 2)))) _ y :=
    (((hasDerivAt_id' _).cos.const_sub 1).fun_add ((((hasDerivAt_id' _).div_const 2).cos.const_sub 1).const_mul 2)).const_mul (4 / 3)
  rw [hder.deriv]
  ring

end SurfaceGreenFunctionOfAChain
